import Mathlib

/-!
# Algebraic identities behind the Slater–Kirkwood upper bound on C₆

In atomic units, two atoms or ions in spatially nondegenerate S ground states have the dispersion coefficient C₆ = (3/π)∫₀^∞ α_A(iw)α_B(iw) dw. The polarizability at imaginary frequency iw is α(iw) = Σₙ fₙ/(ωₙ² + w²) = Σₙ fₙh(1/ωₙ²), with h(s) = s/(1 + w²s), excitation frequencies ωₙ, and oscillator strengths fₙ summing to the electron number N. The Slater–Kirkwood one-pole fit is α(0)/(1 + α(0)w²/N).

Below, a and b are excitation frequencies of partners A and B, and s is an inverse squared excitation frequency. In the tangent identity, sb is the expansion point, taken in the derivation as the strength-weighted mean α(0)/N of the 1/ωₙ². In the two-pole identity, s and sb are the inverse squared frequencies of two poles of unit strength, so α(0) = s + sb and N = 2. All variables are positive.
-/

open Real

namespace AlgebraicIdentitiesBehindTheSlaterKirkwood

/-- For positive frequencies a and b with b² ≠ a², the expression (π/(2a) − π/(2b))/(b² − a²), which partial fractions give for the Casimir–Polder integral of one pair of excitations, equals π/(2ab(a + b)). -/
theorem casimir_polder_partial_fraction_simplification (a b : ℝ) (ha : 0 < a) (hb : 0 < b) (hne : b ^ 2 - a ^ 2 ≠ 0) :
    (π / (2 * a) - π / (2 * b)) / (b ^ 2 - a ^ 2) = π / (2 * a * b * (a + b)) := by
  field_simp
  ring

/-- The polarizability h(s) = s/(1 + w²s) of a pole of unit strength equals its tangent at sb, h(sb) + (s − sb)/(1 + w²sb)², minus the remainder w²(s − sb)²/[(1 + w²sb)²(1 + w²s)]. -/
theorem pole_polarizability_eq_tangent_sub_quadratic_remainder (w s sb : ℝ) (hw : 0 < w) (hs : 0 < s) (hsb : 0 < sb) :
    s / (1 + w ^ 2 * s) = sb / (1 + w ^ 2 * sb) + (s - sb) / (1 + w ^ 2 * sb) ^ 2 - w ^ 2 * (s - sb) ^ 2 / ((1 + w ^ 2 * sb) ^ 2 * (1 + w ^ 2 * s)) := by
  field_simp
  ring

/-- For two poles of unit strength with inverse squared frequencies s and sb, the Slater–Kirkwood fit with N = 2 exceeds the polarizability h(s) + h(sb) by w²/(1 + w²σ)² · [d²/(1 + w²s) + d²/(1 + w²sb)], where σ = (s + sb)/2 and d = (s − sb)/2. -/
theorem slater_kirkwood_fit_excess_for_two_poles (w s sb : ℝ) (hw : 0 < w) (hs : 0 < s) (hsb : 0 < sb) :
    (s + sb) / (1 + w ^ 2 * (s + sb) / 2) - s / (1 + w ^ 2 * s) - sb / (1 + w ^ 2 * sb) = w ^ 2 / (1 + w ^ 2 * (s + sb) / 2) ^ 2 * (((s - sb) / 2) ^ 2 / (1 + w ^ 2 * s) + ((s - sb) / 2) ^ 2 / (1 + w ^ 2 * sb)) := by
  field_simp
  ring

end AlgebraicIdentitiesBehindTheSlaterKirkwood
